import Mathlib

/-!
# Reactive sputtering of titanium in N₂ after an O₂ pulse: steady states and the hysteresis curve

A titanium target (area At) is sputtered by constant ion flux j in well-mixed N₂, pumped at speed W; sputtered material coats a collector (area Ac). N₂ (impingement flux F, mean speed v̄) reacts only with bare metal, with probability α, nitriding two sites. Oxide left by an O₂ pulse is sputtered away. Ym, Y₁, Y₂ are the sputter yields of metal, nitride and oxide.

The scaled quantities are u=2αF/(jY₁), z=Y₂/Y₁, y=Ym/Y₁, r=Ac/At and P=4W/(αv̄At), all positive. sT is the target's total compound fraction, th its oxide fraction. Without oxide, Su=u/(1+u) and Cu=ru(1+u)/D, with D=ru(1+u)+y, are the steady nitride fractions of target and collector. G = Pu + u/(1+u) + ryu/D is the N₂ flow (molecules per time) sustaining u, in units of jY₁At/2. a0c, …, a6c are the coefficients of u⁰, …, u⁶ in G′(1+u)²D², where G′=dG/du.
-/

open Real

namespace ReactiveSputteringOfTitaniumInN

/-- Nitriding of bare metal, u(1 − sT), minus sputtering of nitride, sT − th, and of oxide, z·th, equals u(1 − sT) − sT plus the single oxide term (1 − z)·th. -/
theorem target_coverage_rate_with_single_oxide_term (u sT th z : ℝ) (hu : 0 < u) (hsT : 0 < sT) (hth : 0 < th) (hz : 0 < z) :
    u * (1 - sT) - (sT - th) - z * th = u * (1 - sT) - sT + (1 - z) * th := by
  ring

/-- Without oxide, nitriding and sputtering of the target balance at the nitride fraction Su = u/(1 + u). -/
theorem target_rate_vanishes_at_steady_coverage (u Su : ℝ) (hu : 0 < u) (eSu : Su = u / (1 + u)) :
    u * (1 - Su) - Su = 0 := by
  subst eSu
  field_simp
  ring

/-- At target coverage Su and collector coverage Cu, nitriding of the collector, u(1 − Cu), balances the covering of its compound by sputtered metal, (y/r)(1 − Su)Cu. -/
theorem collector_rate_vanishes_at_steady_coverage (u r y Cu Su : ℝ) (hu : 0 < u) (hr : 0 < r) (hy : 0 < y)
    (eCu : Cu = r * u * (1 + u) / (r * u * (1 + u) + y)) (eSu : Su = u / (1 + u)) :
    u * (1 - Cu) - y / r * (1 - Su) * Cu = 0 := by
  subst eSu eCu
  field_simp
  ring

/-- At the coverages Su and Cu, the scaled N₂ consumption by the pump, the target and the collector, u[P + (1 − Su) + r(1 − Cu)], equals G. -/
theorem steady_nitrogen_consumption_eq_flow_curve (u r P y Cu G Su : ℝ) (hu : 0 < u) (hr : 0 < r) (hP : 0 < P) (hy : 0 < y)
    (eCu : Cu = r * u * (1 + u) / (r * u * (1 + u) + y))
    (eG : G = P * u + u / (1 + u) + r * y * u / (r * u * (1 + u) + y))
    (eSu : Su = u / (1 + u)) :
    u * (P + 1 - Su + r * (1 - Cu)) = G := by
  subst eSu eG eCu
  field_simp
  ring

/-- The derivative of the steady flow G with respect to u is P + 1/(1 + u)² + ry(y − ru²)/D². -/
theorem flow_curve_derivative (u r P y D : ℝ) (hu : 0 < u) (hr : 0 < r) (hP : 0 < P) (hy : 0 < y)
    (eD : D = r * u * (1 + u) + y) :
    deriv (fun u ↦ P * u + u / (1 + u) + r * y * u / (r * u * (1 + u) + y)) u = P + 1 / (1 + u) ^ 2 + r * y * (y - r * u ^ 2) / D ^ 2 := by
  subst eD
  have hder : HasDerivAt (fun u ↦ P * u + u / (1 + u) + r * y * u / (r * u * (1 + u) + y)) _ u :=
    (((hasDerivAt_id' _).const_mul P).fun_add ((hasDerivAt_id' _).fun_div ((hasDerivAt_id' _).const_add 1) (by positivity))).fun_add (((hasDerivAt_id' _).const_mul (r * y)).fun_div ((((hasDerivAt_id' _).const_mul r).fun_mul ((hasDerivAt_id' _).const_add 1)).add_const y) (by positivity))
  rw [hder.deriv]
  ring

/-- The slope dG/du multiplied by (1 + u)²D² is a polynomial of degree six in u, with the stated coefficients a0c, …, a6c depending on P, r and y. -/
theorem flow_curve_derivative_numerator_is_sextic (u r P y D a0c a1c a2c a3c a4c a5c a6c : ℝ) (hu : 0 < u) (hr : 0 < r) (hP : 0 < P)
    (hy : 0 < y) (eD : D = r * u * (1 + u) + y) (ea0c : a0c = (1 + P + r) * y ^ 2)
    (ea1c : a1c = 2 * y * ((1 + P) * r + P * y + r * y))
    (ea2c : a2c = (1 + P) * r ^ 2 + (2 + 6 * P) * r * y + (P + r) * y ^ 2 - r ^ 2 * y)
    (ea3c : a3c = 2 * ((1 + 2 * P) * r ^ 2 + 3 * P * r * y - r ^ 2 * y))
    (ea4c : a4c = (1 + 6 * P) * r ^ 2 + 2 * P * r * y - r ^ 2 * y)
    (ea5c : a5c = 4 * P * r ^ 2) (ea6c : a6c = P * r ^ 2) :
    deriv (fun u ↦ P * u + u / (1 + u) + r * y * u / (r * u * (1 + u) + y)) u * (1 + u) ^ 2 * D ^ 2 = a0c + a1c * u + a2c * u ^ 2 + a3c * u ^ 3 + a4c * u ^ 4 + a5c * u ^ 5 + a6c * u ^ 6 := by
  subst ea6c ea5c ea4c ea3c ea2c ea1c ea0c eD
  have hder : HasDerivAt (fun u ↦ P * u + u / (1 + u) + r * y * u / (r * u * (1 + u) + y)) _ u :=
    (((hasDerivAt_id' _).const_mul P).fun_add ((hasDerivAt_id' _).fun_div ((hasDerivAt_id' _).const_add 1) (by positivity))).fun_add (((hasDerivAt_id' _).const_mul (r * y)).fun_div ((((hasDerivAt_id' _).const_mul r).fun_mul ((hasDerivAt_id' _).const_add 1)).add_const y) (by positivity))
  rw [hder.deriv]
  field_simp
  ring

/-- In the polynomial (dG/du)(1 + u)²D², the coefficient of u⁴ minus half the coefficient of u³ equals Pr(4r − y). -/
theorem quartic_coefficient_sub_half_cubic_coefficient (r P y a3c a4c : ℝ) (hr : 0 < r) (hP : 0 < P) (hy : 0 < y)
    (ea3c : a3c = 2 * ((1 + 2 * P) * r ^ 2 + 3 * P * r * y - r ^ 2 * y))
    (ea4c : a4c = (1 + 6 * P) * r ^ 2 + 2 * P * r * y - r ^ 2 * y) :
    a4c - a3c / 2 = P * r * (4 * r - y) := by
  subst ea4c ea3c
  ring

end ReactiveSputteringOfTitaniumInN
